import Mathlib

/-!
# Kramers' relation and the radial moments of the hydrogen 2s state

A non-relativistic, spinless electron is bound to a fixed proton, with principal quantum number n and orbital quantum number l. Let M(k) = ⟨rᵏ⟩ be its radial moment of order k, with r in Bohr radii. The radial equation and integration by parts give Kramers' relation in the form

(k+1)k(k−1) M(k−2) = 4k l(l+1) M(k−2) − 4(2k+1) M(k−1) + 4(k+1) M(k)/n².

For the 2s state (n = 2, l = 0), substituting M(k) = (k+2)! p(k) gives, for k ≥ 1, the reduced recurrence

(k+1)(k+2) p(k) = 4(2k+1) p(k−1) + k(k−1) p(k−2).

Its trial solution is p(k) = (k² + 3k + 4)/8. Below, kk is the order k and ll is the orbital quantum number l, each taken as a positive real number.
-/

open Real

namespace KramersRelationAndTheRadialMoments

/-- For positive k and l, the two terms in M(k−2) of Kramers' relation, collected on the right side, have the coefficient 4k l(l+1) − (k+1)k(k−1) = k[(2l+1)² − k²]. -/
theorem kramers_coefficient_of_lowest_moment (kk ll : ℝ) (hkk : 0 < kk) (hll : 0 < ll) :
    4 * kk * ll * (ll + 1) - (kk + 1) * kk * (kk - 1) = kk * ((2 * ll + 1) ^ 2 - kk ^ 2) := by
  ring

/-- With the trial solution, eight times the left side (k+1)(k+2) p(k) of the reduced recurrence expands to k⁴ + 6k³ + 15k² + 18k + 8. -/
theorem recurrence_2s_left_side_expansion (kk : ℝ) (hkk : 0 < kk) :
    (kk ^ 2 + 3 * kk + 2) * (kk ^ 2 + 3 * kk + 4) = kk ^ 4 + 6 * kk ^ 3 + 15 * kk ^ 2 + 18 * kk + 8 := by
  ring

/-- With the trial value 8p(k−1) = k² + k + 2, eight times the term 4(2k+1) p(k−1) of the reduced recurrence expands to 8k³ + 12k² + 20k + 8. -/
theorem recurrence_2s_first_right_term_expansion (kk : ℝ) (hkk : 0 < kk) :
    4 * (2 * kk + 1) * (kk ^ 2 + kk + 2) = 8 * kk ^ 3 + 12 * kk ^ 2 + 20 * kk + 8 := by
  ring

/-- With the trial value 8p(k−2) = k² − k + 2, eight times the term k(k−1) p(k−2) of the reduced recurrence expands to k⁴ − 2k³ + 3k² − 2k. -/
theorem recurrence_2s_second_right_term_expansion (kk : ℝ) (hkk : 0 < kk) :
    kk * (kk - 1) * (kk ^ 2 - kk + 2) = kk ^ 4 - 2 * kk ^ 3 + 3 * kk ^ 2 - 2 * kk := by
  ring

/-- The quadratic k² + 3k + 4, which is eight times the trial solution, satisfies the reduced recurrence of the 2s state for every positive k. -/
theorem trial_quadratic_satisfies_2s_recurrence (kk : ℝ) (hkk : 0 < kk) :
    (kk + 1) * (kk + 2) * (kk ^ 2 + 3 * kk + 4) = 4 * (2 * kk + 1) * ((kk - 1) ^ 2 + 3 * (kk - 1) + 4) + kk * (kk - 1) * ((kk - 2) ^ 2 + 3 * (kk - 2) + 4) := by
  ring

end KramersRelationAndTheRadialMoments
